import Mathlib

/-!
# Stefan flow and diffusion of vapour across a SiC growth gap

A vapour, treated as one effective species, crosses a gap of width L from a source to a SiC seed through argon that has no net flux. The gas is ideal, steady, one-dimensional, isothermal and isobaric, with constant total molar density c and diffusivity D. The vapour's molar flux J, positive towards the seed, is the sum of molar-average flow and diffusion.

z is the distance from the source, f the vapour's mole fraction at the source, and q = J/(cD).

For fast attachment, the gas at the seed has the seed's equilibrium mole fraction. Then d is the mole fraction at the source minus that at the seed, m is one minus the mean of these two mole fractions, and the dimensionless flux JL/(cD) is ln[(m + d/2)/(m − d/2)].
-/

open Real

namespace StefanFlowAndDiffusionOfVapour

/-- The mole-fraction profile x(z) = 1 − (1 − f)·exp(qz) satisfies the flux balance x·q − dx/dz = q. -/
theorem exponential_profile_satisfies_flux_balance (z q f : ℝ) (hz : 0 < z) (hq : 0 < q) (hf : 0 < f) :
    (1 - (1 - f) * exp (q * z)) * q - deriv (fun z ↦ 1 - (1 - f) * exp (q * z)) z = q := by
  have hder : HasDerivAt (fun z ↦ 1 - (1 - f) * exp (q * z)) _ z :=
    (((hasDerivAt_id' _).const_mul q).exp.const_mul (1 - f)).const_sub 1
  rw [hder.deriv]
  ring

/-- At fixed m, the derivative of the dimensionless fast-attachment flux ln[(m + d/2)/(m − d/2)] with respect to the mole-fraction difference d equals 1/m at d = 0. -/
theorem deriv_fast_attachment_flux_at_zero_difference (m : ℝ) (hm : 0 < m) (hne : m - 0 / 2 ≠ 0) :
    deriv (fun d ↦ log ((m + d / 2) / (m - d / 2))) 0 = 1 / m := by
  have hder : HasDerivAt (fun d ↦ log ((m + d / 2) / (m - d / 2))) _ 0 :=
    ((((hasDerivAt_id' _).div_const 2).const_add m).fun_div (((hasDerivAt_id' _).div_const 2).const_sub m) (by positivity)).log (by positivity)
  rw [hder.deriv]
  field_simp
  ring

end StefanFlowAndDiffusionOfVapour
